import Mathlib

/-!
# Quadratic energy model at a level-shifted Newton step with two parameters

The energy of a wavefunction depends on two real parameters. At the current point its gradient is r = (r1, r2), and its symmetric Hessian H has diagonal elements b11, b22 and off-diagonal element b12. The quadratic model of the energy change in a step x is q(x) = r·x + ½ x·Hx. The step y = (y1, y2) is assumed to satisfy the level-shifted Newton equation (H − sh)y = −r, where sh multiplies the unit matrix, so the level shift is −sh. In the augmented Hessian method, sh is the lowest eigenvalue of the Hessian bordered by the scaled gradient; here it may be any real number. The vector z = (z1, z2) is an arbitrary step, qy = q(y) and qz = q(z). Lengths are Euclidean.
-/

open Real

namespace QuadraticEnergyModelAtALevel

/-- For a step y that satisfies (H − sh)y = −r, the quadratic model of the energy change equals ½ r·y + ½ sh |y|². -/
theorem model_energy_change_at_shifted_newton_step (b11 b12 b22 y1 y2 sh r1 r2 qy : ℝ) (er1 : r1 = -((b11 - sh) * y1 + b12 * y2))
    (er2 : r2 = -(b12 * y1 + (b22 - sh) * y2))
    (eqy : qy = r1 * y1 + r2 * y2 + (b11 * y1 ^ 2 + 2 * b12 * y1 * y2 + b22 * y2 ^ 2) / 2) :
    qy = (r1 * y1 + r2 * y2) / 2 + sh * (y1 ^ 2 + y2 ^ 2) / 2 := by
  subst eqy er2 er1
  ring

/-- For a step y that satisfies (H − sh)y = −r and any step z, the difference of the model energy changes is q(z) − q(y) = ½ (z − y)·(H − sh)(z − y) + ½ sh (|z|² − |y|²). -/
theorem model_energy_difference_from_shifted_newton_step (b11 b12 b22 y1 y2 z1 z2 sh r1 r2 qy qz : ℝ) (er1 : r1 = -((b11 - sh) * y1 + b12 * y2))
    (er2 : r2 = -(b12 * y1 + (b22 - sh) * y2))
    (eqy : qy = r1 * y1 + r2 * y2 + (b11 * y1 ^ 2 + 2 * b12 * y1 * y2 + b22 * y2 ^ 2) / 2)
    (eqz : qz = r1 * z1 + r2 * z2 + (b11 * z1 ^ 2 + 2 * b12 * z1 * z2 + b22 * z2 ^ 2) / 2) :
    qz - qy = ((b11 - sh) * (z1 - y1) ^ 2 + 2 * b12 * (z1 - y1) * (z2 - y2) + (b22 - sh) * (z2 - y2) ^ 2) / 2 + sh * (z1 ^ 2 + z2 ^ 2 - y1 ^ 2 - y2 ^ 2) / 2 := by
  subst eqz eqy er2 er1
  ring

end QuadraticEnergyModelAtALevel
